import Mathlib

/-!
# Diffusion of a precursor through a gas layer to a surface with patterned uptake

A dilute precursor diffuses in steady state, with diffusivity Ds, through a stagnant gas layer of thickness ds whose top is held at concentration c₀. The height above the flat surface is zs. The flux into the surface is the local concentration times an uptake velocity ks + k₁ cos(qs·x), with mean ks, amplitude k₁, wavenumber qs and lateral position x. The parameters qs, ds, Ds and ks are positive.

For uniform uptake, the surface concentration divided by c₀ is 1/(1 + ks·ds/Ds). The pattern adds a correction proportional to cos(qs·x)·sinh(qs·(ds − zs))/sinh(qs·ds). To first order in k₁, the relative modulation of the surface concentration is −(k₁/ks)·F, where F = ks/(ks + G) is the filter factor and G = Ds·qs/tanh(qs·ds) is the transfer velocity of the gas. The Damköhler number is Da = ks·ds/Ds, and Q = qs·ds.
-/

open Real

namespace DiffusionOfAPrecursorThroughA

/-- The diffusivity times the derivative of the profile sinh(qs·(ds − zs))/sinh(qs·ds) with respect to the height zs, taken at the surface zs = 0, equals −Ds·qs/tanh(qs·ds), which is minus the transfer velocity G. -/
theorem harmonic_profile_surface_gradient (qs ds Ds : ℝ) (hqs : 0 < qs) (hds : 0 < ds) (hDs : 0 < Ds) :
    Ds * deriv (fun zs ↦ sinh (qs * (ds - zs)) / sinh (qs * ds)) 0 = (-Ds) * qs / tanh (qs * ds) := by
  have hder : HasDerivAt (fun zs ↦ sinh (qs * (ds - zs)) / sinh (qs * ds)) _ 0 :=
    (((hasDerivAt_id' _).const_sub ds).const_mul qs).sinh.div_const (sinh (qs * ds))
  rw [hder.deriv]
  simp only [Real.sinh_eq, Real.cosh_eq, Real.tanh_eq_sinh_div_cosh]
  field_simp
  ring

/-- The filter factor ks/(ks + G) equals Da/(Da + Q/tanh Q). -/
theorem filter_factor_dimensionless_form (qs ds Ds ks : ℝ) (hqs : 0 < qs) (hds : 0 < ds) (hDs : 0 < Ds) (hks : 0 < ks) :
    ks / (ks + Ds * qs / tanh (qs * ds)) = ks * ds / Ds / (ks * ds / Ds + qs * ds / tanh (qs * ds)) := by
  field_simp

/-- For uniform uptake, −ks times the derivative of the surface concentration ratio 1/(1 + ks·ds/Ds) with respect to ks, divided by that ratio, equals Da/(1 + Da). -/
theorem uniform_surface_concentration_log_sensitivity (ds Ds ks : ℝ) (hds : 0 < ds) (hDs : 0 < Ds) (hks : 0 < ks) :
    (-ks) * deriv (fun ks ↦ 1 / (1 + ks * ds / Ds)) ks * (1 + ks * ds / Ds) = ks * ds / Ds / (1 + ks * ds / Ds) := by
  have hder : HasDerivAt (fun ks ↦ 1 / (1 + ks * ds / Ds)) _ ks :=
    (hasDerivAt_const _ 1).fun_div ((((hasDerivAt_id' _).mul_const ds).div_const Ds).const_add 1) (by positivity)
  rw [hder.deriv]
  field_simp
  ring

end DiffusionOfAPrecursorThroughA
